import Mathlib

/-!
# Radical oxidation of silicon with first-order loss of atomic oxygen

Atomic oxygen enters an oxide layer on silicon at the fixed concentration C₀, diffuses through it, is lost at a first-order rate without forming oxide, and reacts at the silicon interface. The profile is quasi-steady, the coefficients are constant, and the initial oxide thickness is zero.

Xs is the oxide thickness, Ds the diffusion coefficient, ks the interface reaction velocity and kr the loss rate constant. Ls = √(Ds/kr) is the diffusion length set by the loss, and bb = ks·Ls/Ds. The relative concentration C/C₀ at depth x is [cosh((Xs − x)/Ls) + bb·sinh((Xs − x)/Ls)] / [cosh(Xs/Ls) + bb·sinh(Xs/Ls)].

In the growth law, b is the same ratio as bb, and q = ks·C₀·t/(N·Ls) is the scaled time, with t the time and N the number of oxygen atoms incorporated per oxide volume. The scaled thickness is Xs/Ls.
-/

open Real

namespace RadicalOxidationOfSiliconWithFirst

/-- At depth x = 0, where the oxygen enters the oxide, the relative concentration C/C₀ given by the profile is 1. -/
theorem relative_concentration_at_surface (Xs Ds ks kr : ℝ) (hXs : 0 < Xs) (hDs : 0 < Ds) (hks : 0 < ks) (hkr : 0 < kr) :
    (cosh ((Xs - 0) / √(Ds / kr)) + ks * √(Ds / kr) / Ds * sinh ((Xs - 0) / √(Ds / kr))) / (cosh (Xs / √(Ds / kr)) + ks * √(Ds / kr) / Ds * sinh (Xs / √(Ds / kr))) = 1 := by
  field_simp
  ring

/-- At the silicon interface, x = Xs, the relative concentration C/C₀ given by the profile is 1/(cosh(Xs/Ls) + bb·sinh(Xs/Ls)). -/
theorem relative_concentration_at_silicon_interface (Xs Ds ks kr Ls bb : ℝ) (hXs : 0 < Xs) (hDs : 0 < Ds) (hks : 0 < ks) (hkr : 0 < kr)
    (eLs : Ls = √(Ds / kr)) (ebb : bb = ks * Ls / Ds) :
    (cosh ((Xs - Xs) / √(Ds / kr)) + ks * √(Ds / kr) / Ds * sinh ((Xs - Xs) / √(Ds / kr))) / (cosh (Xs / √(Ds / kr)) + ks * √(Ds / kr) / Ds * sinh (Xs / √(Ds / kr))) = 1 / (cosh (Xs / Ls) + bb * sinh (Xs / Ls)) := by
  subst ebb eLs
  norm_num

/-- The scaled thickness ln((q + b + √(1 + 2bq + q²))/(1 + b)) has the derivative 1/√(1 + 2bq + q²) with respect to the scaled time q. -/
theorem deriv_scaled_thickness_wrt_scaled_time (q b : ℝ) (hq : 0 < q) (hb : 0 < b) :
    deriv (fun q ↦ log ((q + b + √(1 + 2 * b * q + q ^ 2)) / (1 + b))) q = 1 / √(1 + 2 * b * q + q ^ 2) := by
  have hder : HasDerivAt (fun q ↦ log ((q + b + √(1 + 2 * b * q + q ^ 2)) / (1 + b))) _ q :=
    ((((hasDerivAt_id' _).add_const b).fun_add (((((hasDerivAt_id' _).const_mul (2 * b)).const_add 1).fun_add ((hasDerivAt_id' _).fun_pow 2)).sqrt (by positivity))).div_const (1 + b)).log (by positivity)
  rw [hder.deriv]
  field_simp
  ring

end RadicalOxidationOfSiliconWithFirst
